import Mathlib

/-!
# Electron shelving: dependence of the telegraph counting noise on drive and leakage

A driven transition g–e emits photons at rate R while bright. Level e leaks at rate Γ_em into a dark metastable level, which returns to g at rate Γ_m. Assume fast relaxation of the driven transition, Poisson emission in bright periods, and independent detection with efficiency η without background. The mean bright and dark periods are T_B = 1/(Γ_em ρ_ee) and T_D = 1/Γ_m, where ρ_ee = z/[2(1+z)] is the bright-state population of e and z is the saturation parameter.

Both x and xs denote T_D/T_B; with a = Γ_em/(2Γ_m), xs = a·z/(1+z). For n counts in a long window, the noise parameter Q = (Var n − ⟨n⟩)/⟨n⟩ is Q = 2ηR·T_D·x/(1+x)² = 2ηN·[x/(1+x)]², where N = R·T_B is the mean photon number per bright period. Derivatives are taken with respect to x.
-/

open Real

namespace ElectronShelvingDependenceOfTheTelegraph

/-- For positive a and saturation parameter z, the period ratio xs = a·z/(1+z) gives the dark fraction of time xs/(1+xs) = a·z/[1+(1+a)z]. -/
theorem dark_fraction_in_terms_of_saturation (a z xs : ℝ) (ha : 0 < a) (hz : 0 < z) (exs : xs = a * z / (1 + z)) :
    xs / (1 + xs) = a * z / (1 + (1 + a) * z) := by
  subst exs
  field_simp
  ring

/-- For x > 0, the derivative of the scaled long-window counting noise Q/(2ηR·T_D) = x/(1+x)² with respect to the period ratio x is (1−x)/(1+x)³. -/
theorem deriv_scaled_counting_noise_wrt_period_ratio (x : ℝ) (hx : 0 < x) :
    deriv (fun x ↦ x / (1 + x) ^ 2) x = (1 - x) / (1 + x) ^ 3 := by
  have hder : HasDerivAt (fun x ↦ x / (1 + x) ^ 2) _ x :=
    (hasDerivAt_id' _).fun_div (((hasDerivAt_id' _).const_add 1).fun_pow 2) (by positivity)
  rw [hder.deriv]
  field_simp
  ring

end ElectronShelvingDependenceOfTheTelegraph
